import Mathlib

/-!
# Spin–rotation splitting in an asymmetric top: effective constants and the mixing of N

A rigid asymmetric top with spin S = 1/2, no nuclear spin and principal axes i = a, b, c has the spin–rotation term Σ εᵢᵢNᵢSᵢ (ħ = 1). The symbols pa, pb, pc denote ε_aa, ε_bb, ε_cc. To first order, a level N_{KaKc} splits by γ_eff(N + 1/2), where γ_eff = Σ εᵢᵢ⟨Nᵢ²⟩/[N(N+1)].

Write K for Ka, e = (pb + pc)/2 and d = pa − e. For K = 1, the prolate-limit formula is γ_eff = e + d/[N(N+1)] ± (pb − pc)/4, with the upper sign for Kc = N − 1.

In the axial case (rotational constants B = C, and pb = pc), the term d·NₐSₐ mixes N. With J the total angular momentum and X = J + 1/2 > K, the element of NₐSₐ between N = X and N = X − 1 has magnitude K√(X² − K²)/(2X).
-/

open Real

namespace SpinRotationSplittingInAnAsymmetric

/-- For the level 1₁₀, where ⟨Nᵢ²⟩ = 1, 1, 0 along a, b, c, the first-order constant γ_eff = (pa + pb)/2 equals the prolate-limit expression e + d/2 + (pb − pc)/4. -/
theorem gamma_eff_1_10_eq_prolate_formula (pa pb pc : ℝ) :
    (pa + pb) / 2 = (pb + pc) / 2 + (pa - (pb + pc) / 2) / 2 + (pb - pc) / 4 := by
  ring

/-- For the level 2₁₁, where ⟨Nᵢ²⟩ = 1, 4, 1 along a, b, c, the first-order constant γ_eff = (pa + 4pb + pc)/6 equals the prolate-limit expression e + d/6 + (pb − pc)/4. -/
theorem gamma_eff_2_11_eq_prolate_formula (pa pb pc : ℝ) :
    (pa + 4 * pb + pc) / 6 = (pb + pc) / 2 + (pa - (pb + pc) / 2) / 6 + (pb - pc) / 4 := by
  ring

/-- For the level 2₁₂, where ⟨Nᵢ²⟩ = 1, 1, 4 along a, b, c, the first-order constant γ_eff = (pa + pb + 4pc)/6 equals the prolate-limit expression e + d/6 − (pb − pc)/4. -/
theorem gamma_eff_2_12_eq_prolate_formula (pa pb pc : ℝ) :
    (pa + pb + 4 * pc) / 6 = (pb + pc) / 2 + (pa - (pb + pc) / 2) / 6 - (pb - pc) / 4 := by
  ring

end SpinRotationSplittingInAnAsymmetric
